import Mathlib

/-!
# Gain roll-off at high current in the Gummel–Poon transistor model

For a forward-active npn transistor at uniform temperature, the Gummel–Poon model gives collector current I_C = I_F0/q_b and ideal base current I_B = I_F0/β_F, with I_F0 = I_S·exp(V_BE/V_T). Here I_S is the saturation current, V_BE the internal base–emitter voltage, V_T the thermal voltage, β_F the ideal gain, and q_b the base hole charge divided by its zero-bias value Q_B0. The collector current stores additional charge τ_F·I_C with constant transit time τ_F, defining the knee current I_KF = Q_B0/τ_F.

The variable x is I_F0/I_KF. With fixed junction charges, qbx is q_b and Yx is I_C/I_KF. The relative gain I_C/(β_F·I_B) is Yx/x or 1/qbx, and the ideality factor (1/V_T)·dV_BE/d(ln I_C) is Yx/(x·dYx/dx). With the Early effect, the fixed charge becomes qq·Q_B0, and Yq is I_C/I_KF. The closed forms of qbx, Yx and Yq are hypotheses.
-/

open Real

namespace GainRollOffAtHighCurrent

/-- For x > 0, the normalized base charge qbx = (1 + √(1 + 4x))/2 satisfies the charge balance qbx² − qbx = x. -/
theorem base_charge_solves_quadratic (x qbx : ℝ) (hx : 0 < x) (eqbx : qbx = (1 + √(1 + 4 * x)) / 2) :
    qbx ^ 2 - qbx = x := by
  subst eqbx
  grind

/-- For x > 0, the normalized base charge qbx equals 1 plus x/qbx, the collector current in units of the knee current. -/
theorem base_charge_eq_one_add_collector_current (x qbx : ℝ) (hx : 0 < x) (eqbx : qbx = (1 + √(1 + 4 * x)) / 2) :
    qbx = 1 + x / qbx := by
  subst eqbx
  grind

/-- For x > 0, the normalized collector current x/qbx equals Yx = (√(1 + 4x) − 1)/2. -/
theorem collector_current_closed_form (x Yx qbx : ℝ) (hx : 0 < x) (eYx : Yx = (√(1 + 4 * x) - 1) / 2)
    (eqbx : qbx = (1 + √(1 + 4 * x)) / 2) :
    x / qbx = Yx := by
  subst eqbx eYx
  grind

/-- For x > 0, the normalized collector current Yx = (√(1 + 4x) − 1)/2 satisfies Yx·(1 + Yx) = x. -/
theorem collector_current_solves_quadratic (x Yx : ℝ) (hx : 0 < x) (eYx : Yx = (√(1 + 4 * x) - 1) / 2) :
    Yx * (1 + Yx) = x := by
  subst eYx
  grind

/-- For x > 0 and 1 + Yx ≠ 0, the relative gain Yx/x equals 1/(1 + Yx), where Yx is the collector current in units of the knee current. -/
theorem relative_gain_eq_inv_one_add_collector_current (x Yx : ℝ) (hx : 0 < x) (hne : 1 + Yx ≠ 0) (eYx : Yx = (√(1 + 4 * x) - 1) / 2) :
    Yx / x = 1 / (1 + Yx) := by
  subst eYx
  grind

/-- For x > 0 and x·dYx/dx ≠ 0, the ideality factor Yx/(x·dYx/dx) of the collector current equals 2 minus the relative gain 1/qbx. -/
theorem ideality_factor_eq_two_sub_relative_gain (x Yx qbx : ℝ) (hx : 0 < x) (hne : x * deriv (fun x ↦ (√(1 + 4 * x) - 1) / 2) x ≠ 0)
    (eYx : Yx = (√(1 + 4 * x) - 1) / 2) (eqbx : qbx = (1 + √(1 + 4 * x)) / 2) :
    Yx / (x * deriv (fun x ↦ (√(1 + 4 * x) - 1) / 2) x) = 2 - 1 / qbx := by
  subst eqbx eYx
  have hder : HasDerivAt (fun x ↦ (√(1 + 4 * x) - 1) / 2) _ x :=
    (((((hasDerivAt_id' _).const_mul 4).const_add 1).sqrt (by positivity)).sub_const 1).div_const 2
  rw [hder.deriv]
  grind

/-- With the Early effect, at fixed x > 0, the derivative of the normalized collector current Yq = (√(qq² + 4x) − qq)/2 with respect to the normalized fixed charge qq is −Yq/(qq + 2·Yq), for qq > 0 and qq + 2·Yq ≠ 0. -/
theorem collector_current_deriv_wrt_fixed_charge (x qq Yq : ℝ) (hx : 0 < x) (hqq : 0 < qq) (hne : qq + 2 * Yq ≠ 0)
    (eYq : Yq = (√(qq ^ 2 + 4 * x) - qq) / 2) :
    deriv (fun qq ↦ (√(qq ^ 2 + 4 * x) - qq) / 2) qq = (-Yq) / (qq + 2 * Yq) := by
  subst eYq
  have hder : HasDerivAt (fun qq ↦ (√(qq ^ 2 + 4 * x) - qq) / 2) _ qq :=
    (((((hasDerivAt_id' _).fun_pow 2).add_const (4 * x)).sqrt (by positivity)).fun_sub (hasDerivAt_id' _)).div_const 2
  rw [hder.deriv]
  grind

end GainRollOffAtHighCurrent
